import Mathlib

/-!
# Class C efficiency at the class A load and at full swing

A transistor stage with supply voltage V_CC carries one collector current pulse per period, I_max (cos θ − cos(a/2))/(1 − cos(a/2)) for |θ| < a/2 and zero otherwise. The drive fixes this current as long as the collector voltage is not negative. A lossless network shorts all harmonics and presents a real resistance R at the fundamental.

Here a is the full conduction angle in radians, j0 is the mean current divided by I_max, and j1 is the peak amplitude of the fundamental current divided by I_max. Efficiency is fundamental output power over supply power. etaF is its closed form at full swing, where the fundamental voltage amplitude equals V_CC. etaK is the closed form obtained with the class A load R = 2V_CC/I_max; it is the efficiency of the stage for a ≤ π.
-/

open Real

namespace ClassCEfficiencyAtTheClass

/-- For the class A load, the closed form etaK in the conduction angle equals the square of the normalised fundamental current divided by the normalised mean current. -/
theorem class_a_load_efficiency_eq_fundamental_sq_div_mean (a etaK j0 j1 : ℝ) (ha : 0 < a)
    (hne : 4 * π * (1 - cos (a / 2)) * (sin (a / 2) - a / 2 * cos (a / 2)) ≠ 0)
    (hne1 : 2 * π * (1 - cos (a / 2)) ≠ 0) (hne2 : j0 ≠ 0)
    (eetaK : etaK = (a - sin a) ^ 2 / (4 * π * (1 - cos (a / 2)) * (sin (a / 2) - a / 2 * cos (a / 2))))
    (ej0 : j0 = (2 * sin (a / 2) - a * cos (a / 2)) / (2 * π * (1 - cos (a / 2))))
    (ej1 : j1 = (a - sin a) / (2 * π * (1 - cos (a / 2)))) :
    j1 ^ 2 / j0 = etaK := by
  subst ej1 ej0 eetaK
  field_simp
  ring

/-- The closed form etaF of the full-swing efficiency equals the fundamental current amplitude divided by twice the mean current. -/
theorem full_swing_efficiency_eq_fundamental_div_twice_mean (a etaF j0 j1 : ℝ) (ha : 0 < a) (hne : 4 * (sin (a / 2) - a / 2 * cos (a / 2)) ≠ 0)
    (hne1 : 2 * π * (1 - cos (a / 2)) ≠ 0) (hne2 : 2 * j0 ≠ 0)
    (eetaF : etaF = (a - sin a) / (4 * (sin (a / 2) - a / 2 * cos (a / 2))))
    (ej0 : j0 = (2 * sin (a / 2) - a * cos (a / 2)) / (2 * π * (1 - cos (a / 2))))
    (ej1 : j1 = (a - sin a) / (2 * π * (1 - cos (a / 2)))) :
    j1 / (2 * j0) = etaF := by
  subst ej1 ej0 eetaF
  grind

end ClassCEfficiencyAtTheClass
